import Mathlib

/-!
# Slopes of a light-induced conical intersection in a diatomic molecule

A homonuclear diatomic molecule of bond length R lies at angle θ to a classical, linearly polarised field ff·cos ωt, with amplitude ff > 0. Two electronic states, Σg⁺ and Σu⁺, with energies V₁(R) < V₂(R), are coupled by a transition dipole along the bond. In the rotating-wave approximation, the dressed 2×2 Hamiltonian has diagonal entries V₁ + ħω and V₂. Its eigenvalues meet at θ = π/2 and the bond length Rc where V₂ − V₁ = ħω.

At Rc, the transition dipole is dd > 0 and the off-diagonal coupling is W = −ff·dd·cos θ/2. The angle yy = θ − π/2 is in radians. The bare slopes at Rc are p1 = dV₁/dR and p2 = dV₂/dR. The cone at the intersection has tilt s = (p1 + p2)/2 and radial slope g = (p2 − p1)/2.
-/

open Real

namespace SlopesOfALightInducedConical

/-- At perpendicular orientation (yy = 0), the derivative of the coupling W with respect to the angle yy equals ff·dd/2, half the product of field amplitude and transition dipole. -/
theorem coupling_angular_slope_at_perpendicular_orientation (ff dd : ℝ) (hff : 0 < ff) (hdd : 0 < dd) :
    deriv (fun yy ↦ (-ff) * dd * cos (π / 2 + yy) / 2) 0 = ff * dd / 2 := by
  have hder : HasDerivAt (fun yy ↦ (-ff) * dd * cos (π / 2 + yy) / 2) _ 0 :=
    (((hasDerivAt_id' _).const_add (π / 2)).cos.const_mul ((-ff) * dd)).div_const 2
  rw [hder.deriv]
  norm_num

/-- The squared tilt of the cone minus its squared radial slope equals the product of the slopes of the two bare potential curves: s² − g² = p1·p2. -/
theorem tilt_sq_sub_radial_slope_sq_eq_product_of_bare_slopes (p1 p2 : ℝ) :
    ((p1 + p2) / 2) ^ 2 - ((p2 - p1) / 2) ^ 2 = p1 * p2 := by
  ring

end SlopesOfALightInducedConical
